import Mathlib

/-!
# LCAO energy of H₂⁺: steps of the Fourier convolution method

H₂⁺ is treated in atomic units with fixed protons and normalised 1s orbitals a, b of exponent 1. Sf, Jf and Kf are the closed forms of the overlap ∫ab dV, Coulomb integral ∫a²/r_b dV and exchange integral ∫ab/r_a dV, where r_a, r_b are electron–proton distances. Tg and Ug are the kinetic and total energies of the even combination a+b.

The integrals are convolutions, evaluated using functions fₙ with Fourier transforms 1/(k²+q²)ⁿ, where k is the wave number and q a decay constant; f2 and f3 denote f₂ and f₃. The radial argument s of fₙ is the proton separation in the integrals and energies.

Taken as given are the transforms 64π/(k²+1)⁴ of Sf, 32π/(k²+1)³ of Kf and 4π·16/(k²(k²+4)²) of Jf, the recursion fₙ₊₁ = −(∂fₙ/∂q)/(2nq), the forms of f₁ and f₄, and the kinetic and attraction expectation values.
-/

open Real

namespace LcaoEnergyOfHStepsOf

/-- For positive s and q, differentiating f₁ = exp(−qs)/(4πs) with respect to q and dividing by −2q gives f₂ = exp(−qs)/(8πq). -/
theorem f2_from_derivative_of_f1 (s q f2 : ℝ) (hs : 0 < s) (hq : 0 < q) (ef2 : f2 = exp ((-q) * s) / (8 * π * q)) :
    (-deriv (fun q ↦ exp ((-q) * s) / (4 * π * s)) q) / (2 * q) = f2 := by
  subst ef2
  have hder : HasDerivAt (fun q ↦ exp ((-q) * s) / (4 * π * s)) _ q :=
    ((hasDerivAt_id' _).fun_neg.mul_const s).exp.div_const (4 * π * s)
  rw [hder.deriv]
  field_simp
  ring

/-- For positive s and q, differentiating f₂ = exp(−qs)/(8πq) with respect to q and dividing by −4q gives f₃ = exp(−qs)(1 + qs)/(32πq³). -/
theorem f3_from_derivative_of_f2 (s q f3 : ℝ) (hs : 0 < s) (hq : 0 < q)
    (ef3 : f3 = exp ((-q) * s) * (1 + q * s) / (32 * π * q ^ 3)) :
    (-deriv (fun q ↦ exp ((-q) * s) / (8 * π * q)) q) / (4 * q) = f3 := by
  subst ef3
  have hder : HasDerivAt (fun q ↦ exp ((-q) * s) / (8 * π * q)) _ q :=
    ((hasDerivAt_id' _).fun_neg.mul_const s).exp.fun_div ((hasDerivAt_id' _).const_mul (8 * π)) (by positivity)
  rw [hder.deriv]
  field_simp
  ring

/-- With f₄ = exp(−qs)(3 + 3qs + q²s²)/(192πq⁵) taken at q = 1, the product 64π·f₄ equals the closed form exp(−s)(1 + s + s²/3) of the overlap integral. -/
theorem overlap_closed_form_from_f4 (s Sf : ℝ) (hs : 0 < s) (eSf : Sf = exp (-s) * (1 + s + s ^ 2 / 3)) :
    64 * π * (exp ((-1) * s) * (3 + 3 * 1 * s + 1 ^ 2 * s ^ 2) / (192 * π * 1 ^ 5)) = Sf := by
  subst eSf
  field_simp
  ring

/-- With f₃ taken at q = 1, the product 32π·f₃ equals the closed form exp(−s)(1 + s) of the exchange integral. -/
theorem exchange_closed_form_from_f3 (s Kf : ℝ) (hs : 0 < s) (eKf : Kf = exp (-s) * (1 + s)) :
    32 * π * (exp ((-1) * s) * (1 + 1 * s) / (32 * π * 1 ^ 3)) = Kf := by
  subst eKf
  field_simp

/-- For k > 0, the expression 16/(k²(k² + 4)²), which is the transform of the Coulomb integral divided by 4π, splits into 1/k² − 1/(k² + 4) − 4/(k² + 4)². -/
theorem coulomb_transform_partial_fractions (k : ℝ) (hk : 0 < k) :
    16 / (k ^ 2 * (k ^ 2 + 4) ^ 2) = 1 / k ^ 2 - 1 / (k ^ 2 + 4) - 4 / (k ^ 2 + 4) ^ 2 := by
  field_simp
  ring

/-- For the even combination at separation s > 0, the kinetic energy Tg = (1/2 + Kf − Sf/2)/(1 + Sf), the electron–proton attraction −(1 + Jf + 2Kf)/(1 + Sf) and the proton repulsion 1/s add up to Ug = −1/2 + 1/s − (Jf + Kf)/(1 + Sf). -/
theorem even_term_energy_is_kinetic_plus_attraction_plus_repulsion (s Jf Kf Sf Tg Ug : ℝ) (hs : 0 < s) (eJf : Jf = 1 / s - exp ((-2) * s) * (1 + 1 / s))
    (eKf : Kf = exp (-s) * (1 + s)) (eSf : Sf = exp (-s) * (1 + s + s ^ 2 / 3))
    (eTg : Tg = (1 / 2 + Kf - Sf / 2) / (1 + Sf))
    (eUg : Ug = (-1) / 2 + 1 / s - (Jf + Kf) / (1 + Sf)) :
    Tg - (1 + Jf + 2 * Kf) / (1 + Sf) + 1 / s = Ug := by
  subst eUg eTg eSf eKf eJf
  field_simp
  ring

end LcaoEnergyOfHStepsOf
